import Mathlib

/-!
# Shift of a spin qubit's precession frequency by a turning precession axis

A spin qubit has Hamiltonian (h/2) f n·σ with axis n = (sin θ, 0, cos θ). Both f and θ instantaneously follow the gate voltage V = V₀ + a cos(2π nu u), where u is time, a the drive amplitude and nu the drive frequency; p0 = f(V₀). In the frame following the axis, the Hamiltonian gains a turning term (h/2)(−(dθ/du)/(2π)) σ_y.

In the first theorem, k is dθ/dV at V₀, taken positive. In the other two, k is the Rabi frequency a·p0·|dθ/dV|/2, so the coefficient of (h/2)σ_y oscillates with amplitude |A| = 2·k·nu/p0.

Second-order Floquet perturbation theory, taken as a premise, says that for weak off-resonant driving the turning term adds 2(A/4)²[1/(p0 − nu) + 1/(p0 + nu)] to the time average of f in the precession frequency. The second, counter-rotating part remains a perturbation near resonance.
-/

open Real

namespace ShiftOfASpinQubitS

/-- For the first-order oscillation k·a·cos(2π nu u) of the axis angle, minus its time derivative divided by 2π equals A sin(2π nu u), with A = k·a·nu. Here k is the slope dθ/dV. -/
theorem turning_term_coefficient_first_order (a k nu u : ℝ) (ha : 0 < a) (hk : 0 < k) (hnu : 0 < nu) :
    (-deriv (fun u ↦ k * a * cos (2 * π * nu * u)) u) / (2 * π) = k * a * nu * sin (2 * π * nu * u) := by
  have hder : HasDerivAt (fun u ↦ k * a * cos (2 * π * nu * u)) _ u :=
    ((hasDerivAt_id' _).const_mul (2 * π * nu)).cos.const_mul (k * a)
  rw [hder.deriv]
  field_simp

/-- With Rabi frequency k, amplitude |A| = 2·k·nu/p0 and nu ≠ p0, the second-order correction 2(A/4)²[1/(p0 − nu) + 1/(p0 + nu)] equals k²·nu²/(p0(p0² − nu²)). -/
theorem turning_axis_correction_in_terms_of_rabi_frequency (p0 k nu : ℝ) (hp0 : 0 < p0) (hk : 0 < k) (hnu : 0 < nu) (hne : p0 - nu ≠ 0)
    (hne1 : p0 * (p0 ^ 2 - nu ^ 2) ≠ 0) :
    2 * (2 * k * nu / p0 / 4) ^ 2 * (1 / (p0 - nu) + 1 / (p0 + nu)) = k ^ 2 * nu ^ 2 / (p0 * (p0 ^ 2 - nu ^ 2)) := by
  grind

/-- At drive frequency nu = p0, the counter-rotating part 2(A/4)²/(p0 + nu) of the correction equals k²/(4·p0), where k is the Rabi frequency. -/
theorem counter_rotating_term_at_resonance (p0 k : ℝ) (hp0 : 0 < p0) (hk : 0 < k) :
    2 * (2 * k * p0 / p0 / 4) ^ 2 / (p0 + p0) = k ^ 2 / (4 * p0) := by
  field_simp
  ring

end ShiftOfASpinQubitS
